import Mathlib

/-!
# Stop band, drop nulls and extinction of a contra-directional coupler

A uniform grating (length L, coupling constant κ) couples one lossless waveguide's forward mode to another's backward mode. Premises: with constant group-index sum G, the stop band has wavenumber width B = 2κ/(πG); the m-th pair of drop nulls has wavenumber separation wₘ, where wₘ² = B²+m²F² and F = 2/(GL); the peak through-port extinction is 20·log₁₀(cosh κL) decibels.

In the dispersion theorem, nu is the wavenumber 1/λ, y the vacuum wavelength λ, and b, k are coefficients of an example phase index n = 2−b·y+k·y². In the band-edge theorem, y is the drop wavelength and b is B. Further, wa is w₁, wb is w₄, and Bsq, Fsq are the values inferred for B², F². The variable x is κL/π in the amplification theorem and κL in the extinction theorem; log is the natural logarithm.
-/

open Real

namespace StopBandDropNullsAndExtinction

/-- For the example phase index n = 2 − bλ + kλ², the derivative of the propagation constant β = 2πνn with respect to the wavenumber ν equals 2π times the group index n − λ·dn/dλ at λ = 1/ν. -/
theorem dispersion_slope_eq_two_pi_group_index_for_quadratic_index (k nu b : ℝ) (hk : 0 < k) (hnu : 0 < nu) (hb : 0 < b) :
    deriv (fun nu ↦ 2 * π * nu * (2 - b / nu + k / nu ^ 2)) nu = 2 * π * (2 - b * (1 / nu) + k * (1 / nu) ^ 2 - 1 / nu * deriv (fun y ↦ 2 - b * y + k * y ^ 2) (1 / nu)) := by
  have hder1 : HasDerivAt (fun nu ↦ 2 * π * nu * (2 - b / nu + k / nu ^ 2)) _ nu :=
    ((hasDerivAt_id' _).const_mul (2 * π)).fun_mul ((((hasDerivAt_const _ b).fun_div (hasDerivAt_id' _) (by positivity)).const_sub 2).fun_add ((hasDerivAt_const _ k).fun_div ((hasDerivAt_id' _).fun_pow 2) (by positivity)))
  have hder2 : HasDerivAt (fun y ↦ 2 - b * y + k * y ^ 2) _ (1 / nu) :=
    (((hasDerivAt_id' _).const_mul b).const_sub 2).fun_add (((hasDerivAt_id' _).fun_pow 2).const_mul k)
  rw [hder1.deriv, hder2.deriv]
  grind

/-- The stop-band edges, at wavenumbers 1/y − b/2 and 1/y + b/2, differ in wavelength by b·y²/(1 − (b·y/2)²). -/
theorem band_edge_wavelength_difference (y b : ℝ) (hy : 0 < y) (hb : 0 < b) (hne : 1 / y - b / 2 ≠ 0)
    (hne1 : 1 - (b * y / 2) ^ 2 ≠ 0) :
    1 / (1 / y - b / 2) - 1 / (1 / y + b / 2) = b * y ^ 2 / (1 - (b * y / 2) ^ 2) := by
  grind

/-- The inferred values B² = (16w₁² − w₄²)/15 and F² = (w₄² − w₁²)/15 satisfy the relation for the first pair of nulls, B² + F² = w₁². -/
theorem inversion_reproduces_first_null_separation (wa wb Bsq Fsq : ℝ) (hwa : 0 < wa) (hwb : 0 < wb)
    (eBsq : Bsq = (16 * wa ^ 2 - wb ^ 2) / 15) (eFsq : Fsq = (wb ^ 2 - wa ^ 2) / 15) :
    Bsq + Fsq = wa ^ 2 := by
  subst eFsq eBsq
  ring

/-- The inferred values B² = (16w₁² − w₄²)/15 and F² = (w₄² − w₁²)/15 satisfy the relation for the fourth pair of nulls, B² + 16F² = w₄². -/
theorem inversion_reproduces_fourth_null_separation (wa wb Bsq Fsq : ℝ) (hwa : 0 < wa) (hwb : 0 < wb)
    (eBsq : Bsq = (16 * wa ^ 2 - wb ^ 2) / 15) (eFsq : Fsq = (wb ^ 2 - wa ^ 2) / 15) :
    Bsq + 16 * Fsq = wb ^ 2 := by
  subst eFsq eBsq
  ring

/-- The factor (1 + x²)(16 + x²)/(15x²), which amplifies the relative errors of w₁ and w₄ into that of κL, equals 5/3 + (x² − 4)²/(15x²), where x = κL/π. -/
theorem error_amplification_eq_five_thirds_add_square_term (x : ℝ) (hx : 0 < x) :
    (1 + x ^ 2) * (16 + x ^ 2) / (15 * x ^ 2) = 5 / 3 + (x ^ 2 - 4) ^ 2 / (15 * x ^ 2) := by
  field_simp
  ring

/-- The derivative of the peak through-port extinction 20·log₁₀(cosh x), in decibels, with respect to x = κL is 20·tanh(x)/ln 10. -/
theorem extinction_derivative_wrt_coupling_strength (x : ℝ) (hx : 0 < x) (hne : log 10 ≠ 0) :
    deriv (fun x ↦ 20 * log (cosh x) / log 10) x = 20 * tanh x / log 10 := by
  have hder : HasDerivAt (fun x ↦ 20 * log (cosh x) / log 10) _ x :=
    (((hasDerivAt_id' _).cosh.log (by positivity)).const_mul 20).div_const (log 10)
  rw [hder.deriv]
  rw [Real.tanh_eq_sinh_div_cosh]
  field_simp

end StopBandDropNullsAndExtinction
